import Mathlib

/-!
# Current flow around a trap-blocked disc in a transistor channel

A charged oxide trap blocks conduction in a disc of radius aa in the inversion layer of a transistor. The layer is treated as an unbounded, uniform sheet with sheet conductance sg, obeying Ohm's law K = −sg ∇φ, where K is the current per unit width and φ is the electrons' quasi-Fermi potential. The polar coordinates are r, the distance from the disc's centre, and th, the angle from the source-to-drain direction. Far from the disc the potential gradient points along this direction and has magnitude EE, the drain voltage divided by the channel length. Outside the disc the potential is taken to be φ = EE (r + aa²/r) cos th, up to an additive constant that does not affect derivatives. The theorems take all their variables, including th, to be positive.
-/

open Real

namespace CurrentFlowAroundATrapBlocked

/-- The radial derivative of (r + aa²/r) cos th, the potential divided by EE, is zero at the rim r = aa of the disc. -/
theorem radial_derivative_vanishes_at_rim (th aa : ℝ) (hth : 0 < th) (haa : 0 < aa) :
    deriv (fun r ↦ (r + aa ^ 2 / r) * cos th) aa = 0 := by
  have hder : HasDerivAt (fun r ↦ (r + aa ^ 2 / r) * cos th) _ aa :=
    ((hasDerivAt_id' _).fun_add ((hasDerivAt_const _ (aa ^ 2)).fun_div (hasDerivAt_id' _) (by positivity))).mul_const (cos th)
  rw [hder.deriv]
  field_simp
  ring

/-- For the potential φ = EE (r + aa²/r) cos th, the radial sheet current density −sg ∂φ/∂r equals −sg EE (1 − aa²/r²) cos th. -/
theorem radial_current_density (r th aa EE sg : ℝ) (hr : 0 < r) (hth : 0 < th) (haa : 0 < aa) (hEE : 0 < EE)
    (hsg : 0 < sg) :
    (-sg) * deriv (fun r ↦ EE * (r + aa ^ 2 / r) * cos th) r = (-sg) * EE * (1 - aa ^ 2 / r ^ 2) * cos th := by
  have hder : HasDerivAt (fun r ↦ EE * (r + aa ^ 2 / r) * cos th) _ r :=
    (((hasDerivAt_id' _).fun_add ((hasDerivAt_const _ (aa ^ 2)).fun_div (hasDerivAt_id' _) (by positivity))).const_mul EE).mul_const (cos th)
  rw [hder.deriv]
  ring

/-- For the potential φ = EE (r + aa²/r) cos th, the tangential sheet current density −(sg/r) ∂φ/∂th equals sg EE (1 + aa²/r²) sin th. -/
theorem tangential_current_density (r th aa EE sg : ℝ) (hr : 0 < r) (hth : 0 < th) (haa : 0 < aa) (hEE : 0 < EE)
    (hsg : 0 < sg) :
    (-sg) * deriv (fun th ↦ EE * (r + aa ^ 2 / r) * cos th) th / r = sg * EE * (1 + aa ^ 2 / r ^ 2) * sin th := by
  have hder : HasDerivAt (fun th ↦ EE * (r + aa ^ 2 / r) * cos th) _ th :=
    (hasDerivAt_id' _).cos.const_mul (EE * (r + aa ^ 2 / r))
  rw [hder.deriv]
  field_simp

end CurrentFlowAroundATrapBlocked
